import Mathlib

/-!
# Vapour etching of buried oxide around a round hole

Hydrogen fluoride vapour enters a round hole of radius a in a silicon layer and dissolves the buried oxide beneath, leaving a flat circular gap. The oxide edge, called the front, stands at radius Rf; r is the distance from the hole axis. The HF number concentration is held at c0 at r = a. HF crosses the gap by diffusion alone, with constant coefficient D, and the silicon neither consumes nor releases it. The front consumes k times the local HF concentration in molecules per area and time. The concentration profile is taken as steady for the current front position. Nox is the number of SiO₂ formula units per volume of oxide, and each unit uses four HF molecules. The release time is the time the front needs to move from the hole radius a to a chosen radius.
-/

open Real

namespace VapourEtchingOfBuriedOxideAround

/-- The steady HF concentration profile takes the value c0 at the hole radius a. -/
theorem concentration_at_hole_edge (a Rf k D c0 : ℝ) (ha : 0 < a) (hRf : 0 < Rf) (hk : 0 < k) (hD : 0 < D) (hc0 : 0 < c0)
    (hne : 1 + k * Rf / D * log (Rf / a) ≠ 0) :
    c0 * (1 - k * Rf / D * log (a / a) / (1 + k * Rf / D * log (Rf / a))) = c0 := by
  norm_num

/-- For the steady concentration profile, the outward diffusive flux of HF at the front equals the HF consumption per area and time there. -/
theorem diffusive_flux_eq_consumption_at_front (a Rf k D c0 : ℝ) (ha : 0 < a) (hRf : 0 < Rf) (hk : 0 < k) (hD : 0 < D) (hc0 : 0 < c0)
    (hne : 1 + k * Rf / D * log (Rf / a) ≠ 0) :
    (-D) * deriv (fun r ↦ c0 * (1 - k * Rf / D * log (r / a) / (1 + k * Rf / D * log (Rf / a)))) Rf = k * (c0 * (1 - k * Rf / D * log (Rf / a) / (1 + k * Rf / D * log (Rf / a)))) := by
  have hder : HasDerivAt (fun r ↦ c0 * (1 - k * Rf / D * log (r / a) / (1 + k * Rf / D * log (Rf / a)))) _ Rf :=
    ((((((hasDerivAt_id' _).div_const a).log (by positivity)).const_mul (k * Rf / D)).div_const (1 + k * Rf / D * log (Rf / a))).const_sub 1).const_mul c0
  rw [hder.deriv]
  grind

/-- The formula for the release time gives zero when the chosen radius is the hole radius a. -/
theorem release_time_at_hole_radius_eq_zero (a k D c0 Nox : ℝ) (ha : 0 < a) (hk : 0 < k) (hD : 0 < D) (hc0 : 0 < c0) (hNox : 0 < Nox) :
    4 * Nox / (k * c0) * (a - a + k / D * (a ^ 2 / 2 * log (a / a) - (a ^ 2 - a ^ 2) / 4)) = 0 := by
  norm_num

end VapourEtchingOfBuriedOxideAround
